import Mathlib

/-!
# Boundary values of two deflection shapes of a pillar bent by a meniscus

Two equal pillars stand clamped on a rigid substrate, and a liquid meniscus at their tips pulls them together. Each is a slender Euler–Bernoulli rod with bending stiffness EI and small slopes. Hs is the pillar height H, and z is the height above the substrate.

Under a horizontal tip force F alone, the deflection is the tip displacement times the shape function φ(z) = (3Hz² − z³)/(2H³).

When the meniscus also pulls the tip down with a force V, the deflection in units of FH³/(EI) is

[tan uu · (1 − cos(uu·ss)) + sin(uu·ss) − uu·ss]/uu³.

Here ss = z/H is the scaled height, and uu = H√(V/(EI)) is the dimensionless parameter of the vertical load, with uu < π/2 for the pillar. The derivative deriv is taken with respect to ss.
-/

open Real

namespace BoundaryValuesOfTwoDeflectionShapes

/-- For a pillar of positive height Hs, the cubic shape function φ equals 1 at the tip z = Hs. -/
theorem shape_function_eq_one_at_tip (Hs : ℝ) (hHs : 0 < Hs) :
    (3 * Hs * Hs ^ 2 - Hs ^ 3) / (2 * Hs ^ 3) = 1 := by
  field_simp
  ring

/-- For uu > 0, the scaled deflection under horizontal and vertical tip forces has zero derivative with respect to ss at the base ss = 0. The equation is written with 1 added to both sides. -/
theorem deflection_with_vertical_pull_has_zero_slope_at_base (uu : ℝ) (huu : 0 < uu) :
    1 + deriv (fun ss ↦ (tan uu * (1 - cos (uu * ss)) + sin (uu * ss) - uu * ss) / uu ^ 3) 0 = 1 := by
  have hder : HasDerivAt (fun ss ↦ (tan uu * (1 - cos (uu * ss)) + sin (uu * ss) - uu * ss) / uu ^ 3) _ 0 :=
    ((((((hasDerivAt_id' _).const_mul uu).cos.const_sub 1).const_mul (tan uu)).fun_add ((hasDerivAt_id' _).const_mul uu).sin).fun_sub ((hasDerivAt_id' _).const_mul uu)).div_const (uu ^ 3)
  rw [hder.deriv]
  norm_num

end BoundaryValuesOfTwoDeflectionShapes
